import Mathlib

/-!
# Subthreshold leakage of two stacked transistors

Two equal n-channel transistors in series carry a subthreshold current. The lower gate and the common body are at ground, and the supply voltage VV lies across the pair. There is no body effect, and the voltage of the middle node is much larger than the thermal voltage ph = kT/q. dd is the coefficient of drain-induced barrier lowering, and nn is the slope factor.

The middle node is at dd·VV/(1 + 2·dd) if the upper gate is at ground, and at (dd·VV + g)/(1 + 2·dd) if the upper gate has the voltage g > 0 against ground.

In the theorems on sensitivity, g > 0 is instead the gate-source voltage of one transistor and w > 0 its drain-source voltage. Its current, divided by a constant prefactor, is exp((g + dd·w)/(nn·ph)).
-/

open Real

namespace SubthresholdLeakageOfTwoStackedTransistors

/-- With both gates at ground, dd times the drain-source voltage of the upper transistor equals (1 + dd) times the voltage of the middle node. Compared with a single off transistor across the full supply, the exponent of the current thus falls equally for the lower and the upper transistor. -/
theorem lower_and_upper_exponent_loss_agree (dd VV : ℝ) (hdd : 0 < dd) (hVV : 0 < VV) :
    dd * (VV - dd * VV / (1 + 2 * dd)) = (1 + dd) * dd * VV / (1 + 2 * dd) := by
  field_simp
  ring

/-- The derivative of the subthreshold current with respect to the gate-source voltage, at fixed drain-source voltage and divided by the current, is 1/(nn·ph). -/
theorem relative_sensitivity_to_gate_source_voltage (dd nn ph g w : ℝ) (hdd : 0 < dd) (hnn : 0 < nn) (hph : 0 < ph) (hg : 0 < g) (hw : 0 < w) :
    deriv (fun g ↦ exp ((g + dd * w) / (nn * ph))) g / exp ((g + dd * w) / (nn * ph)) = 1 / (nn * ph) := by
  have hder : HasDerivAt (fun g ↦ exp ((g + dd * w) / (nn * ph))) _ g :=
    (((hasDerivAt_id' _).add_const (dd * w)).div_const (nn * ph)).exp
  rw [hder.deriv]
  field_simp

/-- The derivative of the subthreshold current with respect to the drain-source voltage, at fixed gate-source voltage and divided by the current, is dd/(nn·ph). -/
theorem relative_sensitivity_to_drain_source_voltage (dd nn ph g w : ℝ) (hdd : 0 < dd) (hnn : 0 < nn) (hph : 0 < ph) (hg : 0 < g) (hw : 0 < w) :
    deriv (fun w ↦ exp ((g + dd * w) / (nn * ph))) w / exp ((g + dd * w) / (nn * ph)) = dd / (nn * ph) := by
  have hder : HasDerivAt (fun w ↦ exp ((g + dd * w) / (nn * ph))) _ w :=
    ((((hasDerivAt_id' _).const_mul dd).const_add g).div_const (nn * ph)).exp
  rw [hder.deriv]
  field_simp

/-- When the upper gate is at the voltage g, the gate-source voltage of the upper transistor is −dd·(VV − 2·g)/(1 + 2·dd). -/
theorem upper_gate_source_voltage_eq (dd VV g : ℝ) (hdd : 0 < dd) (hVV : 0 < VV) (hg : 0 < g) :
    g - (dd * VV + g) / (1 + 2 * dd) = (-dd) * (VV - 2 * g) / (1 + 2 * dd) := by
  field_simp
  ring

end SubthresholdLeakageOfTwoStackedTransistors
